import Mathlib

/-!
# Silicon photomultiplier calibration: zero-peak variance and cross-talk cascades

A silicon photomultiplier receives independent weak laser pulses, and the number of primary avalanches per pulse is Poisson distributed. There are no dark avalanches and no afterpulses. The symbol x is the probability that a pulse causes no avalanche, so the mean number of primaries per pulse is −ln x. It is estimated by putting the measured fraction of empty pulses in place of x.

Through cross-talk, each avalanche directly triggers a Poisson distributed number of further avalanches with mean y, where y < 1, independently of the others and always in cells that have not yet fired. A cascade consists of one primary and all avalanches descended from it, and its size is their total number, including the primary.
-/

open Real

namespace SiliconPhotomultiplierCalibrationZeroPeakVariance

/-- The squared derivative of −ln x with respect to the empty-pulse probability x, multiplied by the single-pulse binomial variance x(1 − x), equals (1 − x)/x. -/
theorem zero_peak_variance_from_log_derivative (x : ℝ) (hx : 0 < x) :
    (deriv (fun x ↦ -log x) x) ^ 2 * x * (1 - x) = (1 - x) / x := by
  have hder : HasDerivAt (fun x ↦ -log x) _ x :=
    ((hasDerivAt_id' _).log (by positivity)).fun_neg
  rw [hder.deriv]
  field_simp

/-- The cascade-size variance v = y/(1 − y)³ satisfies v = y(v + t²), where t = 1/(1 − y) is the mean cascade size. -/
theorem cascade_variance_solves_fixed_point_equation (y : ℝ) (hy : 0 < y) (hne : (1 - y) ^ 3 ≠ 0) (hne1 : (1 - y) ^ 2 ≠ 0) :
    y * (y / (1 - y) ^ 3 + 1 / (1 - y) ^ 2) = y / (1 - y) ^ 3 := by
  field_simp
  ring

end SiliconPhotomultiplierCalibrationZeroPeakVariance
